import Mathlib

/-!
# Debye–Hückel osmotic coefficient: ion diameter and Bjerrum length

Ions are hard spheres of diameter d and total number density n in a dielectric continuum, treated by the linearised Poisson–Boltzmann equation and Debye charging. lb is the Bjerrum length, zz = |z₊z₋| for valences z₊ and z₋, kn = κ the inverse screening length, and x = κd. Dx = D(x) gives the electrostatic free energy density −kT·D/(4πd³). yn is the electrostatic lowering of the osmotic coefficient relative to uncharged spheres. sig = σ(x) is its ratio to the limiting law zz·lb·κ/6, with σ ≈ 1 − 3x/2 for small x.

Two readings of yn at different concentrations have relative errors ea and eb, and logarithmic slopes s = −xσ′/σ equal to sa and sb. pTwo = δlb/lb and qTwo = δd/d are the first-order relative errors of the parameters inferred from them.
-/

open Real

namespace DebyeHCkelOsmoticCoefficientIon

/-- For x > 0, the bracket x³/(2(1 + x)) − D(x) in the electrostatic pressure equals x³σ(x)/6. -/
theorem pressure_bracket_eq_size_factor (x Dx sig : ℝ) (hx : 0 < x) (eDx : Dx = log (1 + x) - x + x ^ 2 / 2)
    (esig : sig = 3 / x ^ 3 * (1 + x - 1 / (1 + x) - 2 * log (1 + x))) :
    x ^ 3 / (2 * (1 + x)) - Dx = x ^ 3 * sig / 6 := by
  subst esig eDx
  field_simp
  ring

/-- With κ² = 4π·lb·zz·n, the lowering of the osmotic coefficient zz·lb·κ·σ(κd)/6 equals κ³σ(κd)/(24πn). -/
theorem osmotic_lowering_two_forms (d lb n zz kn yn : ℝ) (hd : 0 < d) (hlb : 0 < lb) (hn : 0 < n) (hzz : 0 < zz)
    (ekn : kn = √(4 * π * lb * zz * n))
    (eyn : yn = zz * lb * kn * (3 / (kn * d) ^ 3 * (1 + kn * d - 1 / (1 + kn * d) - 2 * log (1 + kn * d))) / 6) :
    yn = kn ^ 3 * (3 / (kn * d) ^ 3 * (1 + kn * d - 1 / (1 + kn * d) - 2 * log (1 + kn * d))) / (24 * π * n) := by
  subst eyn ekn
  field_simp
  rw [Real.sq_sqrt (by positivity)]
  ring

/-- For distinct positive slopes and positive reading errors, the given expressions for pTwo and qTwo satisfy the linearised error equation of the first reading, (3/2)·pTwo − sa·(qTwo + pTwo/2) = ea. -/
theorem two_reading_errors_satisfy_first_equation (sa sb ea eb pTwo qTwo : ℝ) (hsa : 0 < sa) (hsb : 0 < sb) (hea : 0 < ea) (heb : 0 < eb)
    (hne : 3 * (sb - sa) ≠ 0) (epTwo : pTwo = 2 * (sb * ea - sa * eb) / (3 * (sb - sa)))
    (eqTwo : qTwo = ((3 - sb) * ea - (3 - sa) * eb) / (3 * (sb - sa))) :
    3 / 2 * pTwo - sa * (qTwo + pTwo / 2) = ea := by
  subst eqTwo epTwo
  grind

/-- For distinct positive slopes and positive reading errors, the same expressions for pTwo and qTwo satisfy the linearised error equation of the second reading, (3/2)·pTwo − sb·(qTwo + pTwo/2) = eb. -/
theorem two_reading_errors_satisfy_second_equation (sa sb ea eb pTwo qTwo : ℝ) (hsa : 0 < sa) (hsb : 0 < sb) (hea : 0 < ea) (heb : 0 < eb)
    (hne : 3 * (sb - sa) ≠ 0) (epTwo : pTwo = 2 * (sb * ea - sa * eb) / (3 * (sb - sa)))
    (eqTwo : qTwo = ((3 - sb) * ea - (3 - sa) * eb) / (3 * (sb - sa))) :
    3 / 2 * pTwo - sb * (qTwo + pTwo / 2) = eb := by
  subst eqTwo epTwo
  grind

/-- For a 1:1 salt, the limiting law lb·κ/6 multiplied by 3κd/2, the magnitude of the first-order term of σ, equals π·lb²·d·n. -/
theorem first_size_correction_linear_in_density (d lb n : ℝ) (hd : 0 < d) (hlb : 0 < lb) (hn : 0 < n) :
    lb * √(4 * π * lb * 1 * n) / 6 * (3 / 2) * √(4 * π * lb * 1 * n) * d = π * lb ^ 2 * d * n := by
  field_simp
  rw [Real.sq_sqrt (by positivity)]
  ring

/-- Replacing d in the ion-size term π·lb²·d·n by the apparent diameter d·[1 + (2/3)(d/lb)²] is the same as adding the hard-sphere second virial term (2π/3)·d³·n. -/
theorem apparent_diameter_absorbs_hard_core_term (d lb n : ℝ) (hd : 0 < d) (hlb : 0 < lb) (hn : 0 < n) :
    π * lb ^ 2 * d * (1 + 2 / 3 * (d / lb) ^ 2) * n = π * lb ^ 2 * d * n + 2 * π / 3 * d ^ 3 * n := by
  field_simp

end DebyeHCkelOsmoticCoefficientIon
